import Mathlib

/-!
# Coil loss in inductive power transfer to a plasma with electron inertia

A coil of quality factor Q drives a single plasma loop with coupling coefficient k. The loop has resistance R_p, geometric inductance L_g and an inductance L_e = R_p/ν from electron inertia, where ν is the electron momentum-transfer collision frequency. The drive has angular frequency ω. In the theorems, a = ω/ν and x = R_p/(ωL_g), so the total reactance of the loop is ωL_g(1 + ax). The expression (x² + (1 + ax)²)/x is the scaled coil loss: k²Q times the ratio of the power lost in the coil to the power absorbed by the plasma. The value x = 1/(1 − a) is where R_p equals the total reactance; it is a positive resistance only for a < 1.
-/

open Real

namespace CoilLossInInductivePowerTransfer

/-- At x = 1/(1 − a), where the plasma resistance equals the total reactance of the loop, the scaled coil loss is 2/(1 − a). -/
theorem scaled_coil_loss_at_resistance_eq_reactance (a : ℝ) (ha : 0 < a) (hne : 1 / (1 - a) ≠ 0) (hne1 : 1 - a ≠ 0) :
    ((1 / (1 - a)) ^ 2 + (1 + a * (1 / (1 - a))) ^ 2) / (1 / (1 - a)) = 2 / (1 - a) := by
  field_simp
  ring

/-- For positive x and fixed a, the derivative of the scaled coil loss with respect to x is 1 − (1 + ax)²/x² + 2a(1 + ax)/x. -/
theorem deriv_scaled_coil_loss (a x : ℝ) (ha : 0 < a) (hx : 0 < x) :
    deriv (fun x ↦ (x ^ 2 + (1 + a * x) ^ 2) / x) x = 1 - (1 + a * x) ^ 2 / x ^ 2 + 2 * a * (1 + a * x) / x := by
  have hder : HasDerivAt (fun x ↦ (x ^ 2 + (1 + a * x) ^ 2) / x) _ x :=
    (((hasDerivAt_id' _).fun_pow 2).fun_add ((((hasDerivAt_id' _).const_mul a).const_add 1).fun_pow 2)).fun_div (hasDerivAt_id' _) (by positivity)
  rw [hder.deriv]
  field_simp
  ring

end CoilLossInInductivePowerTransfer
